import Mathlib

/-!
# Trap filling in a nitride film by injected carriers

Carriers of one sign enter a nitride film whose traps are uniformly distributed and initially empty. Each trap takes one carrier irreversibly, at a rate equal to a constant cross-section sg times the local carrier flux. Free charge stored in the film is neglected, and the far electrode injects no carriers.

A is the number of carriers injected per area, and B is the trap density times the distance from the injecting contact. The scaled dose is p = sg·A and the scaled position is y = sg·B. In this model the filled fraction of the traps is (exp p − 1)/(exp p + exp y − 1), and the number of carriers per area that have passed a position, times sg, is log(1 + (exp p − 1)·exp(−y)). For the large-dose form, v = y − p and z = exp(−p).
-/

open Real

namespace TrapFillingInANitrideFilm

/-- At the injecting contact, the expression for the scaled number of carriers that have passed equals the scaled dose p. -/
theorem scaled_passed_carriers_at_contact_eq_dose (p : ℝ) (hp : 0 < p) :
    log (1 + (exp p - 1) * exp (-0)) = p := by
  norm_num

/-- At zero dose, the filled fraction is zero at every scaled position y > 0. -/
theorem filled_fraction_at_zero_dose (y : ℝ) (hy : 0 < y) (hne : exp 0 + exp y - 1 ≠ 0) :
    (exp 0 - 1) / (exp 0 + exp y - 1) = 0 := by
  norm_num

/-- At fixed v, the filled fraction written in terms of z has the derivative −exp v/(1 + exp v)² with respect to z at z = 0. -/
theorem deriv_filled_fraction_in_exp_neg_dose_at_zero (v : ℝ) (hne : 1 - 0 + exp v ≠ 0) :
    deriv (fun z ↦ (1 - z) / (1 - z + exp v)) 0 = (-exp v) / (1 + exp v) ^ 2 := by
  have hder : HasDerivAt (fun z ↦ (1 - z) / (1 - z + exp v)) _ 0 :=
    ((hasDerivAt_id' _).const_sub 1).fun_div (((hasDerivAt_id' _).const_sub 1).add_const (exp v)) (by positivity)
  rw [hder.deriv]
  ring

/-- At fixed A and B, the derivative of the filled fraction with respect to the cross-section, taken at zero cross-section, equals the number A of carriers injected per area. -/
theorem deriv_filled_fraction_in_cross_section_at_zero (A B : ℝ) (hA : 0 < A) (hB : 0 < B) (hne : exp (0 * A) + exp (0 * B) - 1 ≠ 0) :
    deriv (fun sg ↦ (exp (sg * A) - 1) / (exp (sg * A) + exp (sg * B) - 1)) 0 = A := by
  have hder : HasDerivAt (fun sg ↦ (exp (sg * A) - 1) / (exp (sg * A) + exp (sg * B) - 1)) _ 0 :=
    (((hasDerivAt_id' _).mul_const A).exp.sub_const 1).fun_div ((((hasDerivAt_id' _).mul_const A).exp.fun_add ((hasDerivAt_id' _).mul_const B).exp).sub_const 1) (by positivity)
  rw [hder.deriv]
  norm_num

end TrapFillingInANitrideFilm
